import Mathlib

/-!
# Electron current profile and ionisation slope in a uniform-field avalanche diode

Electrons are injected into an avalanche diode's multiplication layer of width w, where the field has uniform magnitude f. Per unit path, an electron creates a = a0·exp(−b0/f) electron–hole pairs, with positive constants a0 and b0, and a hole creates k·a pairs. The current is steady and one-dimensional, pairs arise only from impact ionisation, recombination is absent, and the carriers do not alter the field. The position s is measured from the injection face along the electron drift; no holes enter at s = w.

The total current density is then independent of s. The fraction carried by electrons, prof, obeys the continuity equation d(prof)/ds = (1 − k)·a·prof + k·a, with prof = 1 at s = w. In the first theorem the derivative is taken with respect to s, in the second with respect to f; log is the natural logarithm.
-/

open Real

namespace ElectronCurrentProfileAndIonisationSlope

/-- For positive s, a, w and k with k ≠ 1, the electron current fraction prof = (exp(−(1 − k)·a·(w − s)) − k)/(1 − k) satisfies d(prof)/ds = (1 − k)·a·prof + k·a. -/
theorem electron_current_fraction_solves_continuity_equation (s a w k prof : ℝ) (hs : 0 < s) (ha : 0 < a) (hw : 0 < w) (hk : 0 < k) (hne : 1 - k ≠ 0)
    (eprof : prof = (exp ((-(1 - k)) * a * (w - s)) - k) / (1 - k)) :
    deriv (fun s ↦ (exp ((-(1 - k)) * a * (w - s)) - k) / (1 - k)) s = (1 - k) * a * prof + k * a := by
  subst eprof
  have hder : HasDerivAt (fun s ↦ (exp ((-(1 - k)) * a * (w - s)) - k) / (1 - k)) _ s :=
    ((((hasDerivAt_id' _).const_sub w).const_mul ((-(1 - k)) * a)).exp.sub_const k).div_const (1 - k)
  rw [hder.deriv]
  field_simp
  ring

/-- For positive f, a0 and b0, the ionisation coefficient a = a0·exp(−b0/f) has the logarithmic slope f·d(ln a)/df = b0/f with respect to the field. -/
theorem logarithmic_slope_of_ionisation_coefficient (f a0 b0 : ℝ) (hf : 0 < f) (ha0 : 0 < a0) (hb0 : 0 < b0) :
    f * deriv (fun f ↦ log (a0 * exp ((-b0) / f))) f = b0 / f := by
  have hder : HasDerivAt (fun f ↦ log (a0 * exp ((-b0) / f))) _ f :=
    (((hasDerivAt_const _ (-b0)).fun_div (hasDerivAt_id' _) (by positivity)).exp.const_mul a0).log (by positivity)
  rw [hder.deriv]
  field_simp
  ring

end ElectronCurrentProfileAndIonisationSlope
